import Mathlib

/-!
# Ligand exchange between BCl₃ and BBr₃ vapours

An ideal gas of molecules BCl₃₋ⱼBrⱼ (j = 0, 1, 2, 3) is made from na moles of BCl₃ and nb moles of BBr₃, initially separate at the same temperature T and pressure. The bromine fraction is x = nb/(na + nb). If each bond energy is independent of the other ligands and the angular energy is the same for all ligands, the four species have weights 1, 3, 3, 1 and the exchange equilibrium is binomial. Its Gibbs energy relative to the separate gases, divided by RT (R is the gas constant), is then 3[na ln(1 − x) + nb ln x]; this expression is taken as given. In an extension of the model, the partition functions of both mixed species are multiplied by a temperature-independent factor gg > 0, giving weights 1, 3·gg, 3·gg, 1 with sum 2 + 6·gg. log is the natural logarithm.
-/

open Real

namespace LigandExchangeBetweenBclAndBbr

/-- For positive na and nb, the derivative of the equilibrium Gibbs energy over RT with respect to nb, at fixed na, is 3 ln x with x = nb/(na + nb). This derivative is the chemical potential of BBr₃ relative to the pure gas, in units of RT. -/
theorem gibbs_energy_deriv_in_bbr3_amount_eq_three_log_bromine_fraction (na nb : ℝ) (hna : 0 < na) (hnb : 0 < nb) :
    deriv (fun nb ↦ 3 * (na * log (na / (na + nb)) + nb * log (nb / (na + nb)))) nb = 3 * log (nb / (na + nb)) := by
  have hder : HasDerivAt (fun nb ↦ 3 * (na * log (na / (na + nb)) + nb * log (nb / (na + nb)))) _ nb :=
    (((((hasDerivAt_const _ na).fun_div ((hasDerivAt_id' _).const_add na) (by positivity)).log (by positivity)).const_mul na).fun_add ((hasDerivAt_id' _).fun_mul (((hasDerivAt_id' _).fun_div ((hasDerivAt_id' _).const_add na) (by positivity)).log (by positivity)))).const_mul 3
  rw [hder.deriv]
  field_simp
  ring

/-- With the weights 1, 3·gg, 3·gg, 1 normalised to mole fractions, the mean number of Br ligands per molecule is 3/2 for every gg > 0, corresponding to a bromine fraction of 1/2. -/
theorem mean_bromine_number_of_modified_weights_eq_three_halves (gg : ℝ) (hgg : 0 < gg) :
    (3 * gg + 2 * 3 * gg + 3) / (2 + 6 * gg) = 3 / 2 := by
  field_simp
  ring

end LigandExchangeBetweenBclAndBbr
